import Mathlib

/-!
# Vacant sites on a nitride surface under ammonia and hydrogen

Ammonia and hydrogen adsorb on a nitride surface with one kind of site (*), without lateral interactions. The gas is ideal, and two reactions are in equilibrium: NH₃ + 2* ⇌ NH₂* + H* with constant K_N, and H₂ + 2* ⇌ 2H* with constant K_H. With p_N and p_H the pressures of NH₃ and H₂, A = K_N·p_N and q = √(K_H·p_H). The fraction of vacant sites is then 1/(1 + q + A/q) = q/(A + q + q²).

For the temperature dependence, p_N and p_H are fixed, and the reaction enthalpies HN (for NH₃) and HH (for H₂), per mole of reaction as written, and the reaction entropies are constant. The variable is u = 1/(RT), with gas constant R and temperature T; there q and A denote the values in the formal limit u = 0.
-/

open Real

namespace VacantSitesOnANitrideSurface

/-- At fixed q, the derivative of the vacant fraction with respect to A, taken at A = 0 (no ammonia), is −1/(q(1 + q)²). -/
theorem deriv_vacant_fraction_at_zero_ammonia (q : ℝ) (hq : 0 < q) (hne : 0 + q + q ^ 2 ≠ 0) :
    deriv (fun A ↦ q / (A + q + q ^ 2)) 0 = (-1) / (q * (1 + q) ^ 2) := by
  have hder : HasDerivAt (fun A ↦ q / (A + q + q ^ 2)) _ 0 :=
    (hasDerivAt_const _ q).fun_div (((hasDerivAt_id' _).add_const q).add_const (q ^ 2)) (by positivity)
  rw [hder.deriv]
  field_simp
  ring

/-- The derivative of the vacant fraction with respect to u = 1/(RT), taken at u = 0, is the square of the vacant fraction there times HH·q/2 + (HN − HH/2)·A/q. -/
theorem deriv_vacant_fraction_at_zero_inverse_temperature (q A HH HN : ℝ) (hq : 0 < q) (hA : 0 < A) :
    deriv (fun u ↦ 1 / (1 + q * exp ((-HH) * u / 2) + A / q * exp ((-(HN - HH / 2)) * u))) 0 = (HH * q / 2 + (HN - HH / 2) * A / q) / (1 + q + A / q) ^ 2 := by
  have hder : HasDerivAt (fun u ↦ 1 / (1 + q * exp ((-HH) * u / 2) + A / q * exp ((-(HN - HH / 2)) * u))) _ 0 :=
    (hasDerivAt_const _ 1).fun_div ((((((hasDerivAt_id' _).const_mul (-HH)).div_const 2).exp.const_mul q).const_add 1).fun_add (((hasDerivAt_id' _).const_mul (-(HN - HH / 2))).exp.const_mul (A / q))) (by positivity)
  rw [hder.deriv]
  simp
  ring

end VacantSitesOnANitrideSurface
